import Mathlib

/-!
# Induction energy of a point charge and a conducting sphere

A point charge q rests in vacuum outside an isolated, neutral, ideal conducting sphere of radius aa. Rs is its distance from the centre, and dd = Rs − aa is its gap to the surface. Energies vanish at infinite separation and are divided by q²/(4πε₀). Summing the induced multipoles gives the induction energy −aa³/(2 Rs² (Rs² − aa²)). The theorems take this closed form as a hypothesis and derive algebraic consequences, with lengths positive and denominators nonzero. Esym is this energy in terms of Rs, and Egap is the same energy with Rs = aa + dd. The first term of the multipole series is the induced-dipole energy −aa³/(2 Rs⁴). A grounded conducting plane at distance dd gives the image energy −1/(4 dd). Grounding the sphere adds the monopole term −aa/(2 Rs²) to its induction energy.
-/

open Real

namespace InductionEnergyOfAPointCharge

/-- The induction energy of the neutral sphere splits into partial fractions as −(aa/2) [1/(Rs² − aa²) − 1/Rs²]. -/
theorem induction_energy_partial_fractions (aa Rs Esym : ℝ) (haa : 0 < aa) (hRs : 0 < Rs) (hne : 2 * Rs ^ 2 * (Rs ^ 2 - aa ^ 2) ≠ 0)
    (hne1 : Rs ^ 2 - aa ^ 2 ≠ 0)
    (eEsym : Esym = (-aa ^ 3) / (2 * Rs ^ 2 * (Rs ^ 2 - aa ^ 2))) :
    Esym = (-(aa / 2)) * (1 / (Rs ^ 2 - aa ^ 2) - 1 / Rs ^ 2) := by
  subst eEsym
  field_simp
  ring

/-- The induced-dipole energy divided by the full induction energy equals 1 − aa²/Rs². -/
theorem dipole_to_induction_energy_ratio (aa Rs Esym : ℝ) (haa : 0 < aa) (hRs : 0 < Rs) (hne : 2 * Rs ^ 2 * (Rs ^ 2 - aa ^ 2) ≠ 0)
    (hne1 : Esym ≠ 0) (eEsym : Esym = (-aa ^ 3) / (2 * Rs ^ 2 * (Rs ^ 2 - aa ^ 2))) :
    (-aa ^ 3) / (2 * Rs ^ 4) / Esym = 1 - aa ^ 2 / Rs ^ 2 := by
  subst eEsym
  field_simp

/-- In terms of the gap, the induction energy equals the plane image energy −1/(4 dd) times the factor 1/[(1 + dd/aa)² (1 + dd/(2 aa))]. -/
theorem induction_energy_eq_plane_image_energy_times_gap_factor (aa dd Egap : ℝ) (haa : 0 < aa) (hdd : 0 < dd)
    (hne : 2 * (aa + dd) ^ 2 * ((aa + dd) ^ 2 - aa ^ 2) ≠ 0)
    (eEgap : Egap = (-aa ^ 3) / (2 * (aa + dd) ^ 2 * ((aa + dd) ^ 2 - aa ^ 2))) :
    Egap = (-1) / (4 * dd * (1 + dd / aa) ^ 2 * (1 + dd / (2 * aa))) := by
  subst eEgap
  grind

/-- Adding the monopole term −aa/(2 Rs²) to the induction energy of the neutral sphere gives −aa/(2 (Rs² − aa²)), the energy for the grounded sphere. -/
theorem grounded_energy_closed_form (aa Rs Esym : ℝ) (haa : 0 < aa) (hRs : 0 < Rs) (hne : 2 * Rs ^ 2 * (Rs ^ 2 - aa ^ 2) ≠ 0)
    (hne1 : 2 * (Rs ^ 2 - aa ^ 2) ≠ 0)
    (eEsym : Esym = (-aa ^ 3) / (2 * Rs ^ 2 * (Rs ^ 2 - aa ^ 2))) :
    Esym - aa / (2 * Rs ^ 2) = (-aa) / (2 * (Rs ^ 2 - aa ^ 2)) := by
  subst eEsym
  grind

/-- In terms of the gap, the induction energy of the neutral sphere plus the monopole term equals the plane image energy −1/(4 dd) times the factor 1/(1 + dd/(2 aa)). -/
theorem grounded_energy_eq_plane_image_energy_times_gap_factor (aa dd Egap : ℝ) (haa : 0 < aa) (hdd : 0 < dd)
    (hne : 2 * (aa + dd) ^ 2 * ((aa + dd) ^ 2 - aa ^ 2) ≠ 0)
    (eEgap : Egap = (-aa ^ 3) / (2 * (aa + dd) ^ 2 * ((aa + dd) ^ 2 - aa ^ 2))) :
    Egap - aa / (2 * (aa + dd) ^ 2) = (-1) / (4 * dd * (1 + dd / (2 * aa))) := by
  subst eEgap
  grind

/-- The induction energy of the neutral sphere divided by the energy for the grounded sphere, −aa/(2 (Rs² − aa²)), equals aa²/Rs². -/
theorem neutral_to_grounded_energy_ratio (aa Rs Esym : ℝ) (haa : 0 < aa) (hRs : 0 < Rs) (hne : 2 * Rs ^ 2 * (Rs ^ 2 - aa ^ 2) ≠ 0)
    (hne1 : (-aa) / (2 * (Rs ^ 2 - aa ^ 2)) ≠ 0) (hne2 : 2 * (Rs ^ 2 - aa ^ 2) ≠ 0)
    (eEsym : Esym = (-aa ^ 3) / (2 * Rs ^ 2 * (Rs ^ 2 - aa ^ 2))) :
    Esym / ((-aa) / (2 * (Rs ^ 2 - aa ^ 2))) = aa ^ 2 / Rs ^ 2 := by
  subst eEsym
  grind

end InductionEnergyOfAPointCharge
